import Mathlib

/-!
# Densification of ion-grown carbon in the subplantation model

In the subplantation model of ion-grown carbon, a fraction p of the depositing carbon flux arrives as ions. A fraction f of these ions penetrates and is trapped, raising the density by the fraction x. Each ion releases Bx trapped atoms, B being the release coefficient. Only non-penetrating atoms advance the surface, and in steady growth the buried excess equals the net trapping: x(1 − pf) = p(f − Bx). The theorems write the densification x out as f/(1/p − f + B) or pf/(1 − pf + pB). The variable w stands for 1/p.

If released atoms also join the surface layer, the densification changes by a factor r obeying εr² + r = 1, where ε = p²fB/(1 − pf + pB)² is written ee. Parameters are assumed positive and denominators nonzero.
-/

open Real

namespace DensificationOfIonGrownCarbonIn

/-- The densification x = f/(1/p − f + B) satisfies the balance between buried excess and net trapping, x(1 − pf) = p(f − Bx). -/
theorem densification_satisfies_steady_growth_balance (p f B : ℝ) (hp : 0 < p) (hf : 0 < f) (hB : 0 < B) (hne : 1 / p - f + B ≠ 0) :
    f / (1 / p - f + B) * (1 - p * f) - p * (f - B * (f / (1 / p - f + B))) + 1 = 1 := by
  grind

/-- The derivative of the densification pf/(1 − pf + pB) with respect to the ion fraction p equals f at p = 0. -/
theorem densification_slope_in_ion_fraction_at_zero (f B : ℝ) (hf : 0 < f) (hB : 0 < B) (hne : 1 - 0 * f + 0 * B ≠ 0) :
    deriv (fun p ↦ p * f / (1 - p * f + p * B)) 0 = f := by
  have hder : HasDerivAt (fun p ↦ p * f / (1 - p * f + p * B)) _ 0 :=
    ((hasDerivAt_id' _).mul_const f).fun_div ((((hasDerivAt_id' _).mul_const f).const_sub 1).fun_add ((hasDerivAt_id' _).mul_const B)) (by positivity)
  rw [hder.deriv]
  ring

/-- For B ≠ f, the derivative of the densification formula f/(w − f + B) with respect to w = 1/p equals −f/(B − f)² at w = 0. -/
theorem densification_slope_in_inverse_ion_fraction_at_zero (f B : ℝ) (hf : 0 < f) (hB : 0 < B) (hne : 0 - f + B ≠ 0) (hne1 : (B - f) ^ 2 ≠ 0) :
    deriv (fun w ↦ f / (w - f + B)) 0 = (-f) / (B - f) ^ 2 := by
  have hder : HasDerivAt (fun w ↦ f / (w - f + B)) _ 0 :=
    (hasDerivAt_const _ f).fun_div (((hasDerivAt_id' _).sub_const f).add_const B) (by positivity)
  rw [hder.deriv]
  ring

/-- At p = 1, where all carbon arrives as ions, the derivative of the densification with respect to p equals f/(1 − f + B)². -/
theorem densification_slope_in_ion_fraction_at_one (f B : ℝ) (hf : 0 < f) (hB : 0 < B) (hne : 1 / 1 - f + B ≠ 0)
    (hne1 : (1 - f + B) ^ 2 ≠ 0) :
    deriv (fun p ↦ f / (1 / p - f + B)) 1 = f / (1 - f + B) ^ 2 := by
  have hder : HasDerivAt (fun p ↦ f / (1 / p - f + B)) _ 1 :=
    (hasDerivAt_const _ f).fun_div ((((hasDerivAt_const _ 1).fun_div (hasDerivAt_id' _) (by positivity)).sub_const f).add_const B) (by positivity)
  rw [hder.deriv]
  ring

/-- At f = 1, the derivative of the densification with respect to the penetrating fraction f equals x₁(1 + x₁), where x₁ = 1/(1/p − 1 + B). -/
theorem densification_slope_at_full_penetration (p B : ℝ) (hp : 0 < p) (hB : 0 < B) (hne : 1 / p - 1 + B ≠ 0) :
    deriv (fun f ↦ f / (1 / p - f + B)) 1 = 1 / (1 / p - 1 + B) * (1 + 1 / (1 / p - 1 + B)) := by
  have hder : HasDerivAt (fun f ↦ f / (1 / p - f + B)) _ 1 :=
    (hasDerivAt_id' _).fun_div (((hasDerivAt_id' _).const_sub (1 / p)).add_const B) (by positivity)
  rw [hder.deriv]
  grind

/-- At B = 0, the derivative of the densification with respect to the release coefficient B equals −x₀/(1/p − f), where x₀ = pf/(1 − pf) is the densification without release. -/
theorem densification_slope_at_zero_release (p f : ℝ) (hp : 0 < p) (hf : 0 < f) (hne : 1 / p - f + 0 ≠ 0) (hne1 : 1 / p - f ≠ 0)
    (hne2 : 1 - p * f ≠ 0) :
    deriv (fun B ↦ f / (1 / p - f + B)) 0 = (-(p * f / (1 - p * f))) / (1 / p - f) := by
  have hder : HasDerivAt (fun B ↦ f / (1 / p - f + B)) _ 0 :=
    (hasDerivAt_const _ f).fun_div ((hasDerivAt_id' _).const_add (1 / p - f)) (by positivity)
  rw [hder.deriv]
  grind

/-- At B = 1/p − f, the densification is half of its value without release, pf/(1 − pf). -/
theorem densification_halved_at_release_crossover (p f : ℝ) (hp : 0 < p) (hf : 0 < f) (hne : 1 / p - f + (1 / p - f) ≠ 0)
    (hne1 : 2 * (1 - p * f) ≠ 0) :
    f / (1 / p - f + (1 / p - f)) = p * f / (2 * (1 - p * f)) := by
  field_simp
  ring

/-- With the reciprocal densification written as 1/x = (1/p − f + B)/f, the sum 1 + 1/x equals (1/p + B)/f. -/
theorem one_plus_inverse_densification (p f B : ℝ) (hp : 0 < p) (hf : 0 < f) (hB : 0 < B) :
    1 + (1 / p - f + B) / f = 1 + (1 / p + B) / f - 1 := by
  field_simp
  ring

/-- For ε > 0, the factor r = 2/(1 + √(1 + 4ε)) solves εr² + r = 1, the equation for released atoms joining the surface layer. -/
theorem released_atom_factor_solves_quadratic (ee : ℝ) (hee : 0 < ee) :
    ee * (2 / (1 + √(1 + 4 * ee))) ^ 2 + 2 / (1 + √(1 + 4 * ee)) = 1 := by
  grind

/-- The difference between pf/(4(1 − pf)) and ε = p²fB/(1 − pf + pB)² equals pf(1 − pf − pB)² divided by 4(1 − pf)(1 − pf + pB)². -/
theorem gap_between_release_parameter_and_quarter_release_free_densification (p f B : ℝ) (hp : 0 < p) (hf : 0 < f) (hB : 0 < B) (hne : 4 * (1 - p * f) ≠ 0)
    (hne1 : (1 - p * f + p * B) ^ 2 ≠ 0)
    (hne2 : 4 * (1 - p * f) * (1 - p * f + p * B) ^ 2 ≠ 0) :
    p * f / (4 * (1 - p * f)) - p ^ 2 * f * B / (1 - p * f + p * B) ^ 2 = p * f * (1 - p * f - p * B) ^ 2 / (4 * (1 - p * f) * (1 - p * f + p * B) ^ 2) := by
  grind

end DensificationOfIonGrownCarbonIn
